import Mathlib

/-!
# Hydrogen release and retrapping in boron-doped silicon

Hydrogen passivates boron acceptors in silicon. At zero bias, freed hydrogen can be recaptured and is lost only by forming H₂. Concentrations are uniform; release and recapture are fast compared with the loss, and free hydrogen changes much less than bound hydrogen.

n is the concentration of all boron, u that of passivated boron, f that of free hydrogen (in the diffusion profile, its value far away) and Hh that of bound plus free hydrogen. nu is the release probability per time of one pair; kc is the capture coefficient. The loss law is du/dt = −r u²/(n − u)², with r = 2k₂(nu/kc)² and k₂f² molecules formed per volume and time.

D is the diffusivity of hydrogen, rho the separation of two hydrogen atoms and a the separation at which they react. lam is exp(μ/k_BT), with the chemical potential μ measured from a free site's energy; b is the bound state's relative statistical weight times exp(E_b/k_BT), with binding energy E_b.
-/

open Real

namespace HydrogenReleaseAndRetrappingInBoron

/-- At fixed total hydrogen, the derivative of the net release rate (release minus capture) with respect to the free hydrogen concentration f is −(nu + kc (A + f)). Here A = n − Hh + f is the concentration of active boron. -/
theorem deriv_net_release_rate_wrt_free_hydrogen (n nu kc Hh f : ℝ) (hn : 0 < n) (hnu : 0 < nu) (hkc : 0 < kc) (hHh : 0 < Hh) (hf : 0 < f) :
    deriv (fun f ↦ nu * (Hh - f) - kc * (n - Hh + f) * f) f = -(nu + kc * (n - Hh + f + f)) := by
  have hder : HasDerivAt (fun f ↦ nu * (Hh - f) - kc * (n - Hh + f) * f) _ f :=
    (((hasDerivAt_id' _).const_sub Hh).const_mul nu).fun_sub ((((hasDerivAt_id' _).const_add (n - Hh)).const_mul kc).fun_mul (hasDerivAt_id' _))
  rw [hder.deriv]
  ring

/-- The derivative of n²/u + 2n ln u − u with respect to the passivated boron concentration u, multiplied by the zero-bias rate −r u²/(n − u)², equals the constant r. -/
theorem integrated_loss_law_has_constant_rate (n u r : ℝ) (hn : 0 < n) (hu : 0 < u) (hr : 0 < r) (hne : (n - u) ^ 2 ≠ 0) :
    deriv (fun u ↦ n ^ 2 / u + 2 * n * log u - u) u * ((-r) * u ^ 2 / (n - u) ^ 2) = r := by
  have hder : HasDerivAt (fun u ↦ n ^ 2 / u + 2 * n * log u - u) _ u :=
    (((hasDerivAt_const _ (n ^ 2)).fun_div (hasDerivAt_id' _) (by positivity)).fun_add (((hasDerivAt_id' _).log (by positivity)).const_mul (2 * n))).fun_sub (hasDerivAt_id' _)
  rw [hder.deriv]
  grind

/-- For the concentration profile f (1 − a/rho) and the relative diffusivity 2D, the inward diffusive flow through a sphere of radius rho is 8π a D f, whatever the radius. -/
theorem inward_hydrogen_flow_independent_of_radius (f D a rho : ℝ) (hf : 0 < f) (hD : 0 < D) (ha : 0 < a) (hrho : 0 < rho) :
    4 * π * rho ^ 2 * (2 * D) * deriv (fun rho ↦ f * (1 - a / rho)) rho = 8 * π * a * D * f := by
  have hder : HasDerivAt (fun rho ↦ f * (1 - a / rho)) _ rho :=
    (((hasDerivAt_const _ a).fun_div (hasDerivAt_id' _) (by positivity)).const_sub 1).const_mul f
  rw [hder.deriv]
  field_simp
  ring

/-- For a boron atom with the grand partition function 1 + lam b, the mean occupation by hydrogen, calculated as lam times the derivative of its logarithm with respect to lam, is lam b/(1 + lam b). -/
theorem mean_hydrogen_occupation_of_boron (lam b : ℝ) (hlam : 0 < lam) (hb : 0 < b) :
    lam * deriv (fun lam ↦ log (1 + lam * b)) lam = lam * b / (1 + lam * b) := by
  have hder : HasDerivAt (fun lam ↦ log (1 + lam * b)) _ lam :=
    (((hasDerivAt_id' _).mul_const b).const_add 1).log (by positivity)
  rw [hder.deriv]
  ring

end HydrogenReleaseAndRetrappingInBoron
